import Mathlib

/-!
# Terrace-width derivatives in a ring of four receding steps

Four straight, parallel steps on vicinal Si(111) recede in KOH with isopropanol and form a closed ring. Terrace n lies ahead of step n, which consumes it and leaves terrace n−1 behind; behind step 1 lies terrace 4. The step speed is assumed to be v₀ + f·exp(−l/λ) + b·exp(−l′/λ), with l the width of the terrace ahead, l′ that of the terrace behind, and λ a fixed decay length.

y1, y2 and y4 are the widths of terraces 1, 2 and 4 divided by λ; ff = f/v₀ and bb = b/v₀. The differentiated expression is the speed of step 2 minus that of step 1, divided by v₀, which is the widening rate of terrace 1 in units of v₀. y is the value of the varied width, also divided by λ, at which the derivative is taken.
-/

open Real

namespace TerraceWidthDerivativesInARing

/-- The derivative of terrace 1's scaled widening rate with respect to its own scaled width y1, taken at y, is (ff − bb)·exp(−y). -/
theorem deriv_widening_rate_wrt_own_width (y2 y4 y ff bb : ℝ) (hy2 : 0 < y2) (hy4 : 0 < y4) (hy : 0 < y) (hff : 0 < ff)
    (hbb : 0 < bb) :
    deriv (fun y1 ↦ 1 + ff * exp (-y2) + bb * exp (-y1) - 1 - ff * exp (-y1) - bb * exp (-y4)) y = (ff - bb) * exp (-y) := by
  have hder : HasDerivAt (fun y1 ↦ 1 + ff * exp (-y2) + bb * exp (-y1) - 1 - ff * exp (-y1) - bb * exp (-y4)) _ y :=
    (((((hasDerivAt_id' _).fun_neg.exp.const_mul bb).const_add (1 + ff * exp (-y2))).sub_const 1).fun_sub ((hasDerivAt_id' _).fun_neg.exp.const_mul ff)).sub_const (bb * exp (-y4))
  rw [hder.deriv]
  ring

/-- The derivative of terrace 1's scaled widening rate with respect to the scaled width y2 of the next terrace ahead, taken at y, is −ff·exp(−y). -/
theorem deriv_widening_rate_wrt_width_ahead (y1 y4 y ff bb : ℝ) (hy1 : 0 < y1) (hy4 : 0 < y4) (hy : 0 < y) (hff : 0 < ff)
    (hbb : 0 < bb) :
    deriv (fun y2 ↦ 1 + ff * exp (-y2) + bb * exp (-y1) - 1 - ff * exp (-y1) - bb * exp (-y4)) y = (-ff) * exp (-y) := by
  have hder : HasDerivAt (fun y2 ↦ 1 + ff * exp (-y2) + bb * exp (-y1) - 1 - ff * exp (-y1) - bb * exp (-y4)) _ y :=
    ((((((hasDerivAt_id' _).fun_neg.exp.const_mul ff).const_add 1).add_const (bb * exp (-y1))).sub_const 1).sub_const (ff * exp (-y1))).sub_const (bb * exp (-y4))
  rw [hder.deriv]
  ring

/-- The derivative of terrace 1's scaled widening rate with respect to the scaled width y4 of the terrace behind it, taken at y, is bb·exp(−y). -/
theorem deriv_widening_rate_wrt_width_behind (y1 y2 y ff bb : ℝ) (hy1 : 0 < y1) (hy2 : 0 < y2) (hy : 0 < y) (hff : 0 < ff)
    (hbb : 0 < bb) :
    deriv (fun y4 ↦ 1 + ff * exp (-y2) + bb * exp (-y1) - 1 - ff * exp (-y1) - bb * exp (-y4)) y = bb * exp (-y) := by
  have hder : HasDerivAt (fun y4 ↦ 1 + ff * exp (-y2) + bb * exp (-y1) - 1 - ff * exp (-y1) - bb * exp (-y4)) _ y :=
    ((hasDerivAt_id' _).fun_neg.exp.const_mul bb).const_sub (1 + ff * exp (-y2) + bb * exp (-y1) - 1 - ff * exp (-y1))
  rw [hder.deriv]
  ring

end TerraceWidthDerivativesInARing
